import Mathlib

/-!
# Acid leaking into a resist with immobile quencher: a cell model

Acid leaks from a wall held at concentration As into an initially acid-free resist with uniform, immobile quencher at concentration Q. The acid diffuses with constant coefficient D and neutralises quencher one-to-one, instantly and irreversibly. The resist is cut into cells of width a, with nodes at distances (j − 1/2)a from the wall. Cells lose their quencher one after another: in stage n, cell n is being cleared, holds no free acid, and has lost the fraction f of its quencher. The variable y is the time since stage 2 began, multiplied by D/a². In stage 4, ca, cb, cc are the free acid concentrations in cells 1, 2, 3, and Fick's law gives the fluxes into cells 1 to 4 as D/a times 2(As − ca), ca − cb, cb − cc and cc.
-/

open Real

namespace AcidLeakingIntoAResistWith

/-- For y > 0, the function c(y) = (2/3)(1 − exp(−3y)) satisfies dc/dy = 2(1 − c) − c. This is the stage 2 rate equation for the free acid in cell 1, in units of the wall concentration: inflow from the wall minus outflow to cell 2. -/
theorem first_cell_acid_solves_stage_two_rate_equation (y : ℝ) (hy : 0 < y) :
    deriv (fun y ↦ 2 / 3 * (1 - exp ((-3) * y))) y = 2 * (1 - 2 / 3 * (1 - exp ((-3) * y))) - 2 / 3 * (1 - exp ((-3) * y)) := by
  have hder : HasDerivAt (fun y ↦ 2 / 3 * (1 - exp ((-3) * y))) _ y :=
    (((hasDerivAt_id' _).const_mul (-3)).exp.const_sub 1).const_mul (2 / 3)
  rw [hder.deriv]
  ring

/-- In stage 4, the net inflows of cells 1 to 4 (divided by D/a), weighted by the node positions 1/2, 3/2, 5/2, 7/2 (in units of a), add up to the wall concentration As, whatever the positive concentrations ca, cb, cc. -/
theorem stage_four_position_weighted_net_inflows_sum_to_wall_concentration (As ca cb cc : ℝ) (hAs : 0 < As) (hca : 0 < ca) (hcb : 0 < cb) (hcc : 0 < cc) :
    (2 * (As - ca) - (ca - cb)) / 2 + 3 / 2 * (ca - cb - (cb - cc)) + 5 / 2 * (cb - cc - cc) + 7 / 2 * cc = As := by
  ring

/-- The expression (n − 1)²/2 + (n − 1/2)f, the first moment of the spent acid in stage n in units of Qa², equals half the sum of (n − 1 + f)² and f(1 − f). Here n − 1 + f is the cleared depth in units of a. -/
theorem spent_acid_first_moment_in_terms_of_cleared_depth (f n : ℝ) (hf : 0 < f) (hn : 0 < n) :
    (n - 1) ^ 2 / 2 + (n - 1 / 2) * f = ((n - 1 + f) ^ 2 + f * (1 - f)) / 2 := by
  ring

end AcidLeakingIntoAResistWith
